import Mathlib

/-!
# Reflection of a laser beam from a dissolving film

A monochromatic plane wave, polarised perpendicular to the plane of incidence, falls through a transparent developer onto a uniform, transparent film with parallel faces on a flat substrate. Light is reflected repeatedly between the two faces of the film.

The symbol r is the real amplitude reflection coefficient at the developer–film interface, seen from the developer. The coefficient at the film–substrate interface, seen from the film, has modulus v and phase φ. One round trip through the film adds the phase δ. The symbol p is the film–substrate coefficient times the round-trip phase factor, v·exp(i(δ + φ)), taken here as real and positive. The symbol u is cos(δ + φ), taken here as positive. The coefficient r is also taken as positive.
-/

open Real

namespace ReflectionOfALaserBeamFrom

/-- For positive r and p, the amplitude r reflected directly at the upper face plus the total amplitude (1 − r²)p/(1 + rp) of the waves that leave the film after round trips equals (r + p)/(1 + rp). -/
theorem reflected_amplitude_closed_form (r p : ℝ) (hr : 0 < r) (hp : 0 < p) :
    r + (1 - r ^ 2) * p / (1 + r * p) = (r + p) / (1 + r * p) := by
  field_simp
  ring

/-- For positive r, v and u, the reflected fraction of the power, (r² + v² + 2rvu)/(1 + r²v² + 2rvu), has the derivative 2rv(1 − r²)(1 − v²)/(1 + r²v² + 2rvu)² with respect to the phase cosine u. -/
theorem deriv_reflected_power_wrt_pos_cos_phase (r v u : ℝ) (hr : 0 < r) (hv : 0 < v) (hu : 0 < u) :
    deriv (fun u ↦ (r ^ 2 + v ^ 2 + 2 * r * v * u) / (1 + r ^ 2 * v ^ 2 + 2 * r * v * u)) u = 2 * r * v * (1 - r ^ 2) * (1 - v ^ 2) / (1 + r ^ 2 * v ^ 2 + 2 * r * v * u) ^ 2 := by
  have hder : HasDerivAt (fun u ↦ (r ^ 2 + v ^ 2 + 2 * r * v * u) / (1 + r ^ 2 * v ^ 2 + 2 * r * v * u)) _ u :=
    (((hasDerivAt_id' _).const_mul (2 * r * v)).const_add (r ^ 2 + v ^ 2)).fun_div (((hasDerivAt_id' _).const_mul (2 * r * v)).const_add (1 + r ^ 2 * v ^ 2)) (by positivity)
  rw [hder.deriv]
  ring

end ReflectionOfALaserBeamFrom
